import Mathlib

/-!
# Seebeck coefficient and electronic heat conduction in a semiconductor

Electrons of charge −qs in one isotropic semiconductor band scatter mainly elastically and have a Fermi–Dirac distribution F(ε). Along one direction, the temperature tk has the derivative gr > 0 with respect to position. The chemical potential muu, counted from the band edge, is taken positive; kk is Boltzmann's constant.

The particle flux is j₀ = −(l00·X0 + l01·X1) and the energy flux is j₁ = −(l01·X0 + l11·X1). The coefficients l00, l01 and l11 are the integrals of D·F(1−F), ε·D·F(1−F) and ε²·D·F(1−F) over the energy ε, where D(ε) is the density of states times squared speed times relaxation time, divided by 3.

The forces are X0 = ∂(muu/(kk·tk)) + qs·E/(kk·tk) and X1 = −∂(1/(kk·tk)), with ∂ the position derivative and E the electric field. The Seebeck coefficient seeb enters through E + ∂muu/qs = seeb·gr.
-/

open Real

namespace SeebeckCoefficientAndElectronicHeatConduction

/-- If the Seebeck coefficient is −(l01/l00 − muu)/(qs·tk), the contributions of the two forces to the particle flux cancel. -/
theorem particle_flux_vanishes_for_seebeck_coefficient (l00 l01 qs kk tk muu gr seeb X0 X1 : ℝ) (hl00 : 0 < l00) (hl01 : 0 < l01) (hqs : 0 < qs)
    (hkk : 0 < kk) (htk : 0 < tk) (hmuu : 0 < muu) (hgr : 0 < gr)
    (eseeb : seeb = (-(l01 / l00 - muu)) / (qs * tk))
    (eX0 : X0 = qs * seeb * gr / (kk * tk) - muu * gr / (kk * tk ^ 2))
    (eX1 : X1 = gr / (kk * tk ^ 2)) :
    l00 * X0 = (-l01) * X1 := by
  subst eX1 eX0 eseeb
  field_simp
  ring

/-- With the same Seebeck coefficient, the energy flux is −κ·gr, where the thermal conductivity is κ = (l00·l11 − l01²)/(l00·kk·tk²). The theorem states this with both signs reversed. -/
theorem energy_flux_eq_thermal_conductivity_mul_gradient (l00 l01 l11 qs kk tk muu gr seeb X0 X1 : ℝ) (hl00 : 0 < l00) (hl01 : 0 < l01)
    (hl11 : 0 < l11) (hqs : 0 < qs) (hkk : 0 < kk) (htk : 0 < tk) (hmuu : 0 < muu)
    (hgr : 0 < gr) (eseeb : seeb = (-(l01 / l00 - muu)) / (qs * tk))
    (eX0 : X0 = qs * seeb * gr / (kk * tk) - muu * gr / (kk * tk ^ 2))
    (eX1 : X1 = gr / (kk * tk ^ 2)) :
    l01 * X0 + l11 * X1 = (l00 * l11 - l01 ^ 2) / (l00 * kk * tk ^ 2) * gr := by
  subst eX1 eX0 eseeb
  field_simp
  ring

end SeebeckCoefficientAndElectronicHeatConduction
